import Mathlib

/-!
# Nitrate front in an ion-exchange bed: speed and driving forces

A nitrate solution flows through a bed of anion-exchange resin in hydroxide form, and nitrate displaces hydroxide one for one. Premises are plug flow without axial dispersion, constant temperature, constant total anion concentration and a front of constant shape and speed.

u is the superficial velocity, w the nitrate concentration of the feed, q the exchange capacity per bed volume and g the void fraction. x is the nitrate concentration in the bulk water divided by w, and y is the fraction of the capacity held by nitrate. Throughout the front y = x. Water of relative concentration s is in equilibrium with the resin loading s/(r + (1 − r)s), where r is the constant separation factor. For film control, each bead is uniformly loaded and in equilibrium with the water at its surface.
-/

open Real

namespace NitrateFrontInAnIonExchange

/-- With the front speed u·w/(q + g·w), the nitrate carried by the feed into the moving front equals the nitrate taken up by the resin, per cross-section of bed and time. -/
theorem front_speed_satisfies_nitrate_balance (u w q g : ℝ) (hu : 0 < u) (hw : 0 < w) (hq : 0 < q) (hg : 0 < g) :
    (u - g * u * w / (q + g * w)) * w = q * u * w / (q + g * w) := by
  field_simp
  ring

/-- Where the resin loading equals the relative concentration x of the bulk water, the loading in equilibrium with that water minus the actual loading is (1 − r)x(1 − x)/(r + (1 − r)x). -/
theorem resin_side_driving_force_in_front (x r : ℝ) (hx : 0 < x) (hr : 0 < r) (hne : r + (1 - r) * x ≠ 0) :
    x / (r + (1 - r) * x) - x = (1 - r) * x * (1 - x) / (r + (1 - r) * x) := by
  grind

/-- Water with the relative nitrate concentration r·y/(1 − (1 − r)y) is in equilibrium with resin of loading y. -/
theorem surface_water_in_equilibrium_with_resin (y r : ℝ) (hy : 0 < y) (hr : 0 < r) (hne : r + (1 - r) * (r * y / (1 - (1 - r) * y)) ≠ 0)
    (hne1 : 1 - (1 - r) * y ≠ 0) :
    r * y / (1 - (1 - r) * y) / (r + (1 - r) * (r * y / (1 - (1 - r) * y))) = y := by
  grind

/-- Where the resin loading equals the relative concentration x of the bulk water, the relative concentration in the bulk minus that at the bead surface is (1 − r)x(1 − x)/(1 − (1 − r)x). -/
theorem film_driving_force_in_front (x r : ℝ) (hx : 0 < x) (hr : 0 < r) (hne : 1 - (1 - r) * x ≠ 0) :
    x - r * x / (1 - (1 - r) * x) = (1 - r) * x * (1 - x) / (1 - (1 - r) * x) := by
  grind

end NitrateFrontInAnIonExchange
